import Mathlib

/-!
# Conduction and failure probabilities of a four-link cell in a nanotube network

A random nanotube network is modelled by links that conduct independently, each with the same probability. A cell consists of two parallel branches, each made of two links in series. If a link conducts with probability x, the cell joins its two terminals with probability R(x) = 1 − (1 − x²)² = 2x² − x⁴. A large network is built by repeatedly replacing every link with a copy of the cell, so each generation applies R to the spanning probability of the previous one. In the theorems, x is the probability that a link (or the subnetwork replacing it) conducts, and z = 1 − x is the probability that it fails to conduct. Both theorems are algebraic identities, stated for positive real x or z.
-/

open Real

namespace ConductionAndFailureProbabilitiesOfA

/-- The cell's conduction probability 2x² − x⁴ minus the link's conduction probability x factors as x(1 − x)(x² + x − 1). -/
theorem cell_minus_link_conduction_probability_factorization (x : ℝ) (hx : 0 < x) :
    2 * x ^ 2 - x ^ 4 - x = x * (1 - x) * (x ^ 2 + x - 1) := by
  ring

/-- When each link fails with probability z, the cell's failure probability 1 − R(1 − z) equals z²(2 − z)². -/
theorem cell_failure_probability_from_link_failure_probability (z : ℝ) (hz : 0 < z) :
    1 - (2 * (1 - z) ^ 2 - (1 - z) ^ 4) = z ^ 2 * (2 - z) ^ 2 := by
  ring

end ConductionAndFailureProbabilitiesOfA
